import Mathlib

/-!
# Boundary conditions for the Laplace-transformed boron profile in an oxide mask

A borosilicate glass holds the outer face of an oxide mask of thickness d at boron concentration C₀. Silicon lies behind the mask, and both start free of boron. Fick's law holds with constant diffusivities D_ox and D_Si. At the interface the flux is continuous and C_Si = m·C_ox.

In the theorems, x is the depth divided by d, so x = 0 is the outer face and x = 1 the interface. With s the Laplace variable of time, p = d·√(s/D_ox) and k = m·√(D_Si/D_ox); both are positive. The Laplace-transformed oxide concentration, divided by C₀/s, is taken to be

u(x) = [cosh(p(1 − x)) + k·sinh(p(1 − x))] / (cosh p + k·sinh p).

The two interface conditions combine into du/dx = −k·p·u at x = 1, and the source requires u(0) = 1. The theorems check that u meets these two conditions.
-/

open Real

namespace BoundaryConditionsForTheLaplaceTransformed

/-- At the oxide–silicon interface x = 1, the derivative of the normalized transformed profile u with respect to x equals −k·p times its value there. -/
theorem profile_satisfies_interface_condition (p k : ℝ) (hp : 0 < p) (hk : 0 < k) :
    deriv (fun x ↦ (cosh (p * (1 - x)) + k * sinh (p * (1 - x))) / (cosh p + k * sinh p)) 1 = (-k) * p * ((cosh (p * (1 - 1)) + k * sinh (p * (1 - 1))) / (cosh p + k * sinh p)) := by
  have hder : HasDerivAt (fun x ↦ (cosh (p * (1 - x)) + k * sinh (p * (1 - x))) / (cosh p + k * sinh p)) _ 1 :=
    ((((hasDerivAt_id' _).const_sub 1).const_mul p).cosh.fun_add ((((hasDerivAt_id' _).const_sub 1).const_mul p).sinh.const_mul k)).div_const (cosh p + k * sinh p)
  rw [hder.deriv]
  simp
  ring

/-- At the outer face x = 0, the normalized transformed profile u equals 1, which corresponds to the transformed source concentration C₀/s. -/
theorem profile_eq_one_at_outer_face (p k : ℝ) (hp : 0 < p) (hk : 0 < k) :
    (cosh (p * (1 - 0)) + k * sinh (p * (1 - 0))) / (cosh p + k * sinh p) = 1 := by
  field_simp
  ring

end BoundaryConditionsForTheLaplaceTransformed
